import Mathlib

/-!
# Dirac s states in a Coulomb field: series termination and derivatives of radial densities

An electron of mass m occupies a Dirac s state (κ = −1) around a fixed point nucleus of charge Ze. Here z = Zα, and x is the radius in units of ħ/mc. Pa and Qa are the values at x of the upper and lower radial functions P and Q (x times the radial amplitudes); dPa and dQa are their x-derivatives. The energy ee is in units of mc², rest energy included. The radial equations are premises:

dPa = Pa/x + (ee+1+z/x)·Qa,
dQa = −Qa/x − (ee−1+z/x)·Pa.

For a bound level, nr is the radial quantum number, gz = √(1−z²) the exponent at the origin, Nn = √((nr+gz)²+z²), en = (nr+gz)/Nn the energy in the same units, and lamn = z/Nn the decay constant. P and Q are exp(−lamn·x) times series in x^(gz+k), with coefficients Pₖ and Qₖ, ending at k = nr.
-/

open Real

namespace DiracSStatesInACoulomb

/-- For nr > 0 and z > 0, with Nn and 1+en nonzero, the values en = (nr+gz)/Nn and lamn = z/Nn satisfy the coefficient relation lamn·[(gz+k−1)Pₖ − z·Qₖ] = (1+en)·[z·Pₖ + (gz+k+1)Qₖ] at k = nr. The relation is stated divided by Pₖ, with the termination ratio Qₖ/Pₖ = −lamn/(1+en) inserted. -/
theorem bound_level_satisfies_termination_condition (nr z gz Nn en lamn : ℝ) (hnr : 0 < nr) (hz : 0 < z) (hne : Nn ≠ 0) (hne1 : 1 + en ≠ 0)
    (egz : gz = √(1 - z ^ 2)) (eNn : Nn = √((nr + gz) ^ 2 + z ^ 2))
    (een : en = (nr + gz) / Nn) (elamn : lamn = z / Nn) :
    lamn * (gz + nr - 1 + z * lamn / (1 + en)) = (1 + en) * (z - (gz + nr + 1) * lamn / (1 + en)) := by
  subst elamn een eNn egz
  grind

/-- At a point where x, P, Q and z are positive, the radial equations give 2PP′ + 2QQ′ = 2(P² − Q²)/x + 4PQ. The left side is the x-derivative of the radial density P² + Q². -/
theorem derivative_of_sum_of_radial_squares (x Pa Qa z ee dPa dQa : ℝ) (hx : 0 < x) (hPa : 0 < Pa) (hQa : 0 < Qa) (hz : 0 < z)
    (edPa : dPa = Pa / x + (ee + 1 + z / x) * Qa)
    (edQa : dQa = (-Qa) / x - (ee - 1 + z / x) * Pa) :
    2 * Pa * dPa + 2 * Qa * dQa = 2 * (Pa ^ 2 - Qa ^ 2) / x + 4 * Pa * Qa := by
  subst edQa edPa
  ring

/-- At a point where x, P, Q and z are positive, the radial equations give 2PP′ − 2QQ′ = 2(P² + Q²)/x + 4(ee + z/x)PQ. The left side is the x-derivative of P² − Q². -/
theorem derivative_of_difference_of_radial_squares (x Pa Qa z ee dPa dQa : ℝ) (hx : 0 < x) (hPa : 0 < Pa) (hQa : 0 < Qa) (hz : 0 < z)
    (edPa : dPa = Pa / x + (ee + 1 + z / x) * Qa)
    (edQa : dQa = (-Qa) / x - (ee - 1 + z / x) * Pa) :
    2 * Pa * dPa - 2 * Qa * dQa = 2 * (Pa ^ 2 + Qa ^ 2) / x + 4 * (ee + z / x) * Pa * Qa := by
  subst edQa edPa
  ring

/-- At a point where x, P, Q and z are positive, the radial equations give 2PQ′ + 2QP′ = 2(P² + Q²) − 2(ee + z/x)(P² − Q²). The left side is the x-derivative of 2PQ. -/
theorem derivative_of_twice_radial_product (x Pa Qa z ee dPa dQa : ℝ) (hx : 0 < x) (hPa : 0 < Pa) (hQa : 0 < Qa) (hz : 0 < z)
    (edPa : dPa = Pa / x + (ee + 1 + z / x) * Qa)
    (edQa : dQa = (-Qa) / x - (ee - 1 + z / x) * Pa) :
    2 * Pa * dQa + 2 * Qa * dPa = 2 * (Pa ^ 2 + Qa ^ 2) - 2 * (ee + z / x) * (Pa ^ 2 - Qa ^ 2) := by
  subst edQa edPa
  ring

end DiracSStatesInACoulomb
